import Mathlib

/-!
# Overdamped electrostatic pull-in: scaled force and the bottleneck at one third of the gap

A rigid conducting armature on a linear spring of stiffness k0 moves by x towards a parallel electrode; the gap is g0 at x = 0. The effective electrode area is a1, and e1 is the permittivity ε₀. Inertia and fringing fields are neglected, and the damping force is −b dx/dt. The constant voltage is V = v·V_PI, where V_PI² = 8·k0·g0³/(27·e1·a1) defines the static pull-in voltage, so v is one plus the overdrive. The attractive force is e1·a1·V²/[2(g0 − x)²].

With u = x/g0 and τ = k0·t/b, the force balance reads du/dτ = f(u), where f is the net electrostatic and spring force divided by k0·g0. Equilibrium requires u(1 − u)² = 4v²/27. The variable y = 1/3 − u is the scaled distance below one third of the gap. Scaled travel times are integrals of 1/f over u.
-/

open Real

namespace OverdampedElectrostaticPullInScaledForce

/-- At the voltage V = v·V_PI and displacement g0·u, the electrostatic attraction minus the spring force, divided by k0·g0, equals f(u) = −u + 4v²/[27(1 − u)²], for u > 0 and u ≠ 1. -/
theorem scaled_net_force (u v k0 g0 a1 e1 : ℝ) (hu : 0 < u) (hv : 0 < v) (hk0 : 0 < k0) (hg0 : 0 < g0)
    (ha1 : 0 < a1) (he1 : 0 < e1) (hne : 2 * (g0 - g0 * u) ^ 2 ≠ 0)
    (hne1 : 27 * (1 - u) ^ 2 ≠ 0) :
    (e1 * a1 * (v ^ 2 * 8 * k0 * g0 ^ 3 / (27 * e1 * a1)) / (2 * (g0 - g0 * u) ^ 2) - k0 * g0 * u) / (k0 * g0) = (-u) + 4 * v ^ 2 / (27 * (1 - u) ^ 2) := by
  field_simp
  ring

/-- For u > 0, the difference between 4/27 and the equilibrium cubic u(1 − u)² factors as (u − 1/3)²(4/3 − u), with a double root at u = 1/3. -/
theorem equilibrium_cubic_double_contact_at_one_third (u : ℝ) (hu : 0 < u) :
    4 / 27 - u * (1 - u) ^ 2 = (u - 1 / 3) ^ 2 * (4 / 3 - u) := by
  ring

/-- For y > 0, the travel-time integrand at zero overdrive, (2/3 + y)²/[y²(1 + y)], equals 4/(9y²) + 8/(9y) + 1/[9(1 + y)]. -/
theorem zero_overdrive_time_integrand_partial_fractions (y : ℝ) (hy : 0 < y) :
    (2 / 3 + y) ^ 2 / (y ^ 2 * (1 + y)) = 4 / (9 * y ^ 2) + 8 / (9 * y) + 1 / (9 * (1 + y)) := by
  field_simp
  ring

/-- At fixed voltage ratio v, the derivative of the scaled net force f with respect to u is −1 + 8v²/[27(1 − u)³], for u > 0 and u ≠ 1. -/
theorem scaled_net_force_position_derivative (u v : ℝ) (hu : 0 < u) (hv : 0 < v) (hne : 27 * (1 - u) ^ 2 ≠ 0)
    (hne1 : 27 * (1 - u) ^ 3 ≠ 0) :
    deriv (fun u ↦ (-u) + 4 * v ^ 2 / (27 * (1 - u) ^ 2)) u = (-1) + 8 * v ^ 2 / (27 * (1 - u) ^ 3) := by
  have hder : HasDerivAt (fun u ↦ (-u) + 4 * v ^ 2 / (27 * (1 - u) ^ 2)) _ u :=
    (hasDerivAt_id' _).fun_neg.fun_add ((hasDerivAt_const _ (4 * v ^ 2)).fun_div ((((hasDerivAt_id' _).const_sub 1).fun_pow 2).const_mul 27) hne)
  rw [hder.deriv]
  grind

end OverdampedElectrostaticPullInScaledForce
